import Mathlib

/-!
# Depletion electrostatics of a pinned photodiode

A pinned photodiode has a p⁺ surface layer (depth x < 0), an n layer of thickness dd and donor density nd, and a p substrate of acceptor density na. Assume abrupt junctions, fully ionised dopants, uniform permittivity ep, the depletion approximation, negligible p⁺ depletion, and zero potential in both neutral p regions. qq is the elementary charge and ss = √(na/(na + nd)).

In the fully depleted n layer, the electrostatic potential is a parabola with maximum pm at depth xm = dd/(1 + ss). Charge balance depletes the substrate over the width nd·(dd − xm)/na.

While a neutral strip remains, each junction carries the drop vv + vb, with vv the reverse bias and vb the common built-in voltage. Then xa and xb are the widths depleted within the n layer by the surface and substrate junctions, respectively.
-/

open Real

namespace DepletionElectrostaticsOfAPinnedPhotodiode

/-- With the n layer fully depleted, the potential parabola of the n layer and that of the depleted substrate have the same slope at x = dd, so the electric field is continuous at this junction. -/
theorem potential_slopes_match_at_substrate_junction (qq ep nd na dd : ℝ) (hqq : 0 < qq) (hep : 0 < ep) (hnd : 0 < nd) (hna : 0 < na)
    (hdd : 0 < dd) :
    deriv (fun x ↦ qq * nd * dd ^ 2 / (2 * ep * (1 + √(na / (na + nd))) ^ 2) - qq * nd * (x - dd / (1 + √(na / (na + nd)))) ^ 2 / (2 * ep)) dd = deriv (fun x ↦ qq * na * (dd + nd * (dd - dd / (1 + √(na / (na + nd)))) / na - x) ^ 2 / (2 * ep)) dd := by
  have hder1 : HasDerivAt (fun x ↦ qq * nd * dd ^ 2 / (2 * ep * (1 + √(na / (na + nd))) ^ 2) - qq * nd * (x - dd / (1 + √(na / (na + nd)))) ^ 2 / (2 * ep)) _ dd :=
    (((((hasDerivAt_id' _).sub_const (dd / (1 + √(na / (na + nd))))).fun_pow 2).const_mul (qq * nd)).div_const (2 * ep)).const_sub (qq * nd * dd ^ 2 / (2 * ep * (1 + √(na / (na + nd))) ^ 2))
  have hder2 : HasDerivAt (fun x ↦ qq * na * (dd + nd * (dd - dd / (1 + √(na / (na + nd)))) / na - x) ^ 2 / (2 * ep)) _ dd :=
    ((((hasDerivAt_id' _).const_sub (dd + nd * (dd - dd / (1 + √(na / (na + nd)))) / na)).fun_pow 2).const_mul (qq * na)).div_const (2 * ep)
  rw [hder1.deriv, hder2.deriv]
  grind

/-- For xm = dd/(1 + ss), the potential drop from depth xm to the neutral substrate, qq·nd·(dd − xm)²/(2·ep·ss²), equals the maximum pm = qq·nd·dd²/(2·ep·(1 + ss)²). -/
theorem substrate_side_drop_equals_potential_maximum (qq ep nd na dd ss pm xm : ℝ) (hqq : 0 < qq) (hep : 0 < ep) (hnd : 0 < nd) (hna : 0 < na)
    (hdd : 0 < dd) (ess : ss = √(na / (na + nd)))
    (epm : pm = qq * nd * dd ^ 2 / (2 * ep * (1 + ss) ^ 2)) (exm : xm = dd / (1 + ss)) :
    qq * nd * (dd - xm) ^ 2 / (2 * ep * ss ^ 2) = pm := by
  subst exm epm ess
  field_simp
  ring

/-- At positive reverse bias, the width xa = √(2·ep·(vv + vb)/(qq·nd)) depleted by the surface junction has the derivative ep/(qq·nd·xa) with respect to vv. -/
theorem bias_derivative_of_surface_junction_depletion_width (qq ep nd vb vv xa : ℝ) (hqq : 0 < qq) (hep : 0 < ep) (hnd : 0 < nd) (hvb : 0 < vb)
    (hvv : 0 < vv) (exa : xa = √(2 * ep * (vv + vb) / (qq * nd))) :
    deriv (fun vv ↦ √(2 * ep * (vv + vb) / (qq * nd))) vv = ep / (qq * nd * xa) := by
  subst exa
  have hder : HasDerivAt (fun vv ↦ √(2 * ep * (vv + vb) / (qq * nd))) _ vv :=
    ((((hasDerivAt_id' _).add_const vb).const_mul (2 * ep)).div_const (qq * nd)).sqrt (by positivity)
  rw [hder.deriv]
  ring

/-- If the substrate junction depletes the width xb = ss·xa of the n layer, its total depleted width including the substrate side, xb·(1 + nd/na), equals xa/ss. -/
theorem total_depletion_width_of_substrate_junction (qq ep nd na vb vv ss xa xb : ℝ) (hqq : 0 < qq) (hep : 0 < ep) (hnd : 0 < nd)
    (hna : 0 < na) (hvb : 0 < vb) (hvv : 0 < vv) (ess : ss = √(na / (na + nd)))
    (exa : xa = √(2 * ep * (vv + vb) / (qq * nd))) (exb : xb = ss * xa) :
    xb * (1 + nd / na) = xa / ss := by
  subst exb exa ess
  grind

end DepletionElectrostaticsOfAPinnedPhotodiode
